import Mathlib

/-!
# Clamped, adiabatic and full ground states of a one-electron ion

A point nucleus of charge Ze and mass M binds one electron of mass m, nonrelativistically and by Coulomb attraction alone, at zero total momentum. Energies are in units of Z² hartree, the electron–nucleus distance ρ is in units of a₀/Z, and x = m/M. The following expressions are taken as given. The normalised trial function proportional to exp(−sρ) has mean energy (1+x)s²/2 − s. The ground-state energy is −1/2 with the nucleus clamped, −(1−x)/2 at the adiabatic level, and −1/(2(1+x)) in the full solution. The clamped ground state has s = 1, the full one s = 1/(1+x); S2 is their squared overlap.

In the last theorem only, M = βZ, y = m/β, and x is the charge number Z, treated as continuous. The non-adiabatic remainder (full minus adiabatic energy) is then −y²/(2(1+y/x)) in hartree.
-/

open Real

namespace ClampedAdiabaticAndFullGroundStates

/-- For positive x and s, the mean energy (1+x)s²/2 − s of the trial function equals ((1+x)/2)·(s − 1/(1+x))² − 1/(2(1+x)). -/
theorem trial_energy_completed_square (x s : ℝ) (hx : 0 < x) (hs : 0 < s) :
    (1 + x) * s ^ 2 / 2 - s = (1 + x) / 2 * (s - 1 / (1 + x)) ^ 2 - 1 / (2 * (1 + x)) := by
  field_simp
  ring

/-- For a mass ratio x > 0, the full energy minus the adiabatic energy is −x²/(2(1+x)). -/
theorem full_minus_adiabatic_energy (x : ℝ) (hx : 0 < x) :
    (-1) / (2 * (1 + x)) + (1 - x) / 2 = (-x ^ 2) / (2 * (1 + x)) := by
  field_simp
  ring

/-- The full energy minus the clamped-nucleus energy, divided by the magnitude 1/(2(1+x)) of the full energy, equals the mass ratio x. -/
theorem clamped_relative_error_eq_mass_ratio (x : ℝ) (hx : 0 < x) :
    (1 / 2 - 1 / (2 * (1 + x))) * 2 * (1 + x) = x := by
  field_simp
  ring

/-- The squared overlap S2 = (4(1+x)/(2+x)²)³ of the clamped and full ground states equals 64s³/(1+s)⁶ at the exponent s = 1/(1+x). -/
theorem squared_overlap_in_terms_of_orbital_exponent (x S2 : ℝ) (hx : 0 < x) (eS2 : S2 = (4 * (1 + x) / (2 + x) ^ 2) ^ 3) :
    64 * (1 / (1 + x)) ^ 3 / (1 + 1 / (1 + x)) ^ 6 = S2 := by
  subst eS2
  field_simp
  ring

/-- For a nuclear mass proportional to the charge, with y > 0 fixed, the derivative of the non-adiabatic remainder with respect to the charge number, taken at charge number 1, is −y³/(2(1+y)²) hartree. -/
theorem remainder_charge_derivative_at_unit_charge (y : ℝ) (hy : 0 < y) :
    deriv (fun x ↦ (-y ^ 2) / (2 * (1 + y / x))) 1 = (-y ^ 3) / (2 * (1 + y) ^ 2) := by
  have hder : HasDerivAt (fun x ↦ (-y ^ 2) / (2 * (1 + y / x))) _ 1 :=
    (hasDerivAt_const _ (-y ^ 2)).fun_div ((((hasDerivAt_const _ y).fun_div (hasDerivAt_id' _) (by positivity)).const_add 1).const_mul 2) (by positivity)
  rw [hder.deriv]
  field_simp
  ring

end ClampedAdiabaticAndFullGroundStates
